import Mathlib

/-!
# Filled fraction of irradiation-induced recombination centres in n-type SiC

Proton irradiation of n-type SiC creates inert, singly charged acceptors and single-level recombination centres, neutral when empty and singly negative when filled. The layer is uniform, neutral and in a steady state; donors stay ionised and thermal hole generation is neglected.

nn and pp are the electron and hole densities, cns and cps the electron and hole capture coefficients, and fs the filled fraction of centres. n1s = N_c·exp(−Δ/k_BT) describes electron emission (N_c: conduction band effective density of states; Δ: level depth). Per centre, the net capture rates are cns·(nn·(1 − fs) − n1s·fs) for electrons and cps·pp·fs for holes.

ys is the density of centres, and Ds is the net donor density plus the hole density minus the inert acceptor density. Steady state and neutrality give ys·u² − (Ds + s + ys)·u + Ds = 0 for the unknown filled fraction u, with s = n1s + (cps/cns)·pp.
-/

open Real

namespace FilledFractionOfIrradiationInducedRecombination

/-- If the filled fraction is fs = nn/(nn + n1s + (cps/cns)·pp), the net electron capture rate per centre (capture minus emission) equals the hole capture rate per centre. -/
theorem filled_fraction_balances_electron_and_hole_capture (nn pp n1s cns cps fs : ℝ) (hnn : 0 < nn) (hpp : 0 < pp) (hn1s : 0 < n1s)
    (hcns : 0 < cns) (hcps : 0 < cps) (efs : fs = nn / (nn + n1s + cps / cns * pp)) :
    cns * (nn * (1 - fs) - n1s * fs) = cps * pp * fs := by
  subst efs
  field_simp
  ring

/-- With s = 0, the case of a deep level at low injection, the quadratic for the filled fraction u factorises as (u − 1)·(ys·u − Ds). -/
theorem filled_fraction_quadratic_factorises_for_deep_level_at_low_injection (Ds ys u : ℝ) (hDs : 0 < Ds) (hys : 0 < ys) (hu : 0 < u) :
    ys * u ^ 2 - (Ds + ys) * u + Ds = (u - 1) * (ys * u - Ds) := by
  ring

end FilledFractionOfIrradiationInducedRecombination
